import Mathlib

/-!
# Residual hydride pressure and deposition yield over silicon and germanium

Pure solid M (Si or Ge) reacts by M(s) + 2H₂ ⇌ MH₄ with an ideal gas of H₂ and MH₄ at uniform, constant temperature T and pressure P. K is the equilibrium constant, p₀ the standard pressure, R the gas constant, and kk = KP/p₀. ff and xx are the hydride mole fractions in the feed and at equilibrium, where xx = kk(1−xx)². The yield is net solid deposited per hydride fed.

In the Gibbs curvature identity, a and b are the moles of MH₄ and H₂. In the temperature derivative, tt = T, a = ΔH°/R and g = ΔS°/R, with constant standard reaction enthalpy ΔH° and entropy ΔS°.

For a stream in excess hydrogen, unmixed along its flow, z is the fraction of the surface area A passed, and dd = kPA/(ΦRT), with transfer velocity k and molar flow Φ.
-/

open Real

namespace ResidualHydridePressureAndDepositionYield

/-- For positive amounts a of hydride and b of hydrogen, the expression 1/a + 4/b − 1/(a + b) for the second derivative of G/RT (G the Gibbs energy) with respect to the extent of reaction equals (2a + b)²/(ab(a + b)). -/
theorem gibbs_curvature_identity (a b : ℝ) (ha : 0 < a) (hb : 0 < b) :
    1 / a + 4 / b - 1 / (a + b) = (2 * a + b) ^ 2 / (a * b * (a + b)) := by
  field_simp
  ring

/-- For K = exp(ΔS°/R − ΔH°/(RT)) with ΔH° > 0, the derivative of ln K with respect to temperature is ΔH°/(RT²). -/
theorem log_equilibrium_constant_temperature_derivative (a tt g : ℝ) (ha : 0 < a) (htt : 0 < tt) :
    deriv (fun tt ↦ log (exp (g - a / tt))) tt = a / tt ^ 2 := by
  have hder : HasDerivAt (fun tt ↦ log (exp (g - a / tt))) _ tt :=
    (((hasDerivAt_const _ a).fun_div (hasDerivAt_id' _) (by positivity)).const_sub g).exp.log (by positivity)
  rw [hder.deriv]
  field_simp
  ring

/-- For kk > 0, the hydride mole fraction x = 2kk/(1 + 2kk + √(1 + 4kk)) satisfies the equilibrium condition kk(1 − x)² = x. -/
theorem closed_form_satisfies_equilibrium_condition (kk : ℝ) (hkk : 0 < kk) :
    kk * (1 - 2 * kk / (1 + 2 * kk + √(1 + 4 * kk))) ^ 2 = 2 * kk / (1 + 2 * kk + √(1 + 4 * kk)) := by
  grind

/-- The equilibrium hydride fraction 2kk/(1 + 2kk + √(1 + 4kk)) equals (s − 1)/(s + 1), where s = √(1 + 4kk). -/
theorem equilibrium_fraction_second_form (kk : ℝ) (hkk : 0 < kk) :
    2 * kk / (1 + 2 * kk + √(1 + 4 * kk)) = (√(1 + 4 * kk) - 1) / (√(1 + 4 * kk) + 1) := by
  grind

/-- Per mole of feed, the hydride fed, ff, minus the hydride left at equilibrium, xx(1 + ff)/(1 + xx), equals (ff − xx)/(1 + xx). This difference is the net amount of solid deposited. -/
theorem solid_deposited_per_mole_of_feed (ff xx : ℝ) (hff : 0 < ff) (hxx : 0 < xx) :
    ff - xx * (1 + ff) / (1 + xx) = (ff - xx) / (1 + xx) := by
  field_simp
  ring

/-- When one mole of feed deposits ν = (ff − xx)/(1 + xx) moles of solid, leaving ff − ν moles of hydride in 1 + ν moles of gas, the hydride mole fraction is xx. -/
theorem deposition_leaves_equilibrium_fraction (ff xx : ℝ) (hff : 0 < ff) (hxx : 0 < xx) (hne : 1 + (ff - xx) / (1 + xx) ≠ 0) :
    (ff - (ff - xx) / (1 + xx)) / (1 + (ff - xx) / (1 + xx)) = xx := by
  grind

/-- For the equilibrium yield Y = (1 − xx/ff)/(1 + xx), the unconverted fraction 1 − Y equals xx(1 + ff)/(ff(1 + xx)). -/
theorem unconverted_fraction_at_equilibrium (ff xx : ℝ) (hff : 0 < ff) (hxx : 0 < xx) :
    1 - (1 - xx / ff) / (1 + xx) = xx * (1 + ff) / (ff * (1 + xx)) := by
  field_simp
  ring

/-- The unconverted fraction at equilibrium, divided by its excess-hydrogen approximation kk/ff with kk = xx/(1 − xx)², equals (1 + ff)(1 − xx)²/(1 + xx). -/
theorem unconverted_fraction_ratio_to_excess_hydrogen_value (ff xx : ℝ) (hff : 0 < ff) (hxx : 0 < xx) (hne : xx / (1 - xx) ^ 2 / ff ≠ 0)
    (hne1 : (1 - xx) ^ 2 ≠ 0) :
    (1 - (1 - xx / ff) / (1 + xx)) / (xx / (1 - xx) ^ 2 / ff) = (1 + ff) * (1 - xx) ^ 2 / (1 + xx) := by
  field_simp
  ring

/-- The factor (1 − xx)²/(1 + xx) in the ratio of the exact to the excess-hydrogen unconverted fraction equals 1 − 3xx plus the remainder 4xx²/(1 + xx). -/
theorem excess_hydrogen_correction_factor_expansion (xx : ℝ) (hxx : 0 < xx) :
    (1 - xx) ^ 2 / (1 + xx) = 1 - 3 * xx + 4 * xx ^ 2 / (1 + xx) := by
  field_simp
  ring

/-- The hydride mole fraction profile x(z) = kk + (ff − kk)exp(−dd·z) satisfies the balance dx/dz = −dd(x − kk) for a stream in excess hydrogen whose net flux onto the solid is proportional to x − kk. -/
theorem stream_profile_satisfies_hydride_balance (kk dd z ff : ℝ) (hkk : 0 < kk) (hdd : 0 < dd) (hz : 0 < z) (hff : 0 < ff) :
    deriv (fun z ↦ kk + (ff - kk) * exp ((-dd) * z)) z = (-dd) * (kk + (ff - kk) * exp ((-dd) * z) - kk) := by
  have hder : HasDerivAt (fun z ↦ kk + (ff - kk) * exp ((-dd) * z)) _ z :=
    (((hasDerivAt_id' _).const_mul (-dd)).exp.const_mul (ff - kk)).const_add kk
  rw [hder.deriv]
  ring

end ResidualHydridePressureAndDepositionYield
